import Mathlib

/-!
# Inductor current during MOSFET avalanche in unclamped inductive switching

A supply of constant voltage vd, an inductor of constant inductance Ls and a MOSFET form one series loop with no freewheeling diode. The channel turns off instantaneously while the current is i0; t is the time since turn-off. The device then avalanches at a constant drain-source voltage va above vd until the current reaches zero. Capacitances are neglected, and current is positive when it flows from the supply into the drain. The symbol dv is the difference va − vd.

Without loop resistance, Kirchhoff's voltage law for the current i reads vd = Ls·di/dt + va, and tend = Ls·i0/dv is the avalanche duration. With a constant series resistance r outside the MOSFET, the law reads Ls·di/dt = −dv − r·i, and curR is the current at time t. The quantities Ls, i0, vd, dv, r and t are positive.
-/

open Real

namespace InductorCurrentDuringMosfetAvalancheIn

/-- The linearly falling current i(t) = i0 − dv·t/Ls satisfies the resistance-free loop equation vd = Ls·di/dt + va, where va = vd + dv. -/
theorem linear_current_ramp_satisfies_loop_equation (Ls i0 vd dv t va : ℝ) (hLs : 0 < Ls) (hi0 : 0 < i0) (hvd : 0 < vd) (hdv : 0 < dv)
    (ht : 0 < t) (eva : va = vd + dv) :
    vd = Ls * deriv (fun t ↦ i0 - dv * t / Ls) t + va := by
  subst eva
  have hder : HasDerivAt (fun t ↦ i0 - dv * t / Ls) _ t :=
    (((hasDerivAt_id' _).const_mul dv).div_const Ls).const_sub i0
  rw [hder.deriv]
  field_simp
  ring

/-- The current ramp i0 − dv·t/Ls is zero at the time tend = Ls·i0/dv. -/
theorem linear_current_ramp_vanishes_at_avalanche_end (Ls i0 dv tend : ℝ) (hLs : 0 < Ls) (hi0 : 0 < i0) (hdv : 0 < dv)
    (etend : tend = Ls * i0 / dv) :
    i0 - dv * tend / Ls = 0 := by
  subst etend
  field_simp
  ring

/-- The current i(t) = (i0 + dv/r)·exp(−r·t/Ls) − dv/r satisfies the loop equation with series resistance r, Ls·di/dt = −dv − r·i. -/
theorem exponential_current_satisfies_resistive_loop_equation (Ls i0 dv t r curR : ℝ) (hLs : 0 < Ls) (hi0 : 0 < i0) (hdv : 0 < dv) (ht : 0 < t)
    (hr : 0 < r) (ecurR : curR = (i0 + dv / r) * exp ((-r) * t / Ls) - dv / r) :
    Ls * deriv (fun t ↦ (i0 + dv / r) * exp ((-r) * t / Ls) - dv / r) t = (-dv) - r * curR := by
  subst ecurR
  have hder : HasDerivAt (fun t ↦ (i0 + dv / r) * exp ((-r) * t / Ls) - dv / r) _ t :=
    ((((hasDerivAt_id' _).const_mul (-r)).div_const Ls).exp.const_mul (i0 + dv / r)).sub_const (dv / r)
  rw [hder.deriv]
  field_simp
  ring

end InductorCurrentDuringMosfetAvalancheIn
